import Mathlib

/-!
# Thermoelastic effect in a loaded elastic bar

A linearly elastic bar with free side faces carries the nominal axial stress sg (tension positive) at temperature Tt. Tr is the reference temperature and that of the surroundings; sm is the mean stress, and dl the stress minus sm. a0 and ac are the axial expansion coefficients at zero stress and at sm. Cs is the constant-stress heat capacity and ent the entropy, both per reference volume. The isothermal modulus is Yt = Y0/(1 + kk·Tt²) in the first theorem; afterwards its reciprocal is 1/Y0 + bb·(Tt − Tr). Tad is the temperature on the adiabat through Tr and sm. For a thin strip of uniform temperature with linear heat loss, tt is time, tu the thermal time constant, ss and ww the amplitude and angular frequency of the stress oscillation, and thS the temperature minus Tr.
-/

open Real

namespace ThermoelasticEffectInALoadedElastic

/-- For the modulus Y0/(1 + kk·Tt²) and the free thermal strain a0·Tt, the temperature derivative of the strain at constant stress is a0 minus sg/Yt² times the temperature derivative of the modulus. -/
theorem expansion_coefficient_under_stress (Tt sg a0 Y0 kk Yt : ℝ) (hTt : 0 < Tt) (hsg : 0 < sg) (ha0 : 0 < a0) (hY0 : 0 < Y0)
    (hkk : 0 < kk) (eYt : Yt = Y0 / (1 + kk * Tt ^ 2)) :
    deriv (fun Tt ↦ a0 * Tt + sg / (Y0 / (1 + kk * Tt ^ 2))) Tt = a0 - sg / Yt ^ 2 * deriv (fun Tt ↦ Y0 / (1 + kk * Tt ^ 2)) Tt := by
  subst eYt
  have hder1 : HasDerivAt (fun Tt ↦ a0 * Tt + sg / (Y0 / (1 + kk * Tt ^ 2))) _ Tt :=
    ((hasDerivAt_id' _).const_mul a0).fun_add ((hasDerivAt_const _ sg).fun_div ((hasDerivAt_const _ Y0).fun_div ((((hasDerivAt_id' _).fun_pow 2).const_mul kk).const_add 1) (by positivity)) (by positivity))
  have hder2 : HasDerivAt (fun Tt ↦ Y0 / (1 + kk * Tt ^ 2)) _ Tt :=
    (hasDerivAt_const _ Y0).fun_div ((((hasDerivAt_id' _).fun_pow 2).const_mul kk).const_add 1) (by positivity)
  rw [hder1.deriv, hder2.deriv]
  ring

/-- For the model's Gibbs energy per reference volume, the negative temperature derivative at constant stress is the entropy Cs·ln(Tt/Tr) + a0·sg + bb·sg²/2. -/
theorem entropy_from_gibbs_energy (Tt Tr sg a0 bb Cs Y0 ent : ℝ) (hTt : 0 < Tt) (hTr : 0 < Tr) (hsg : 0 < sg)
    (ha0 : 0 < a0) (hbb : 0 < bb) (hCs : 0 < Cs) (hY0 : 0 < Y0)
    (eent : ent = -deriv (fun Tt ↦ (-Cs) * (Tt * log (Tt / Tr) - Tt + Tr) - a0 * sg * (Tt - Tr) - sg ^ 2 / 2 * (1 / Y0 + bb * (Tt - Tr))) Tt) :
    ent = Cs * log (Tt / Tr) + a0 * sg + bb * sg ^ 2 / 2 := by
  subst eent
  have hder : HasDerivAt (fun Tt ↦ (-Cs) * (Tt * log (Tt / Tr) - Tt + Tr) - a0 * sg * (Tt - Tr) - sg ^ 2 / 2 * (1 / Y0 + bb * (Tt - Tr))) _ Tt :=
    ((((((hasDerivAt_id' _).fun_mul (((hasDerivAt_id' _).div_const Tr).log (by positivity))).fun_sub (hasDerivAt_id' _)).add_const Tr).const_mul (-Cs)).fun_sub (((hasDerivAt_id' _).sub_const Tr).const_mul (a0 * sg))).fun_sub (((((hasDerivAt_id' _).sub_const Tr).const_mul bb).const_add (1 / Y0)).const_mul (sg ^ 2 / 2))
  rw [hder.deriv]
  field_simp
  ring

/-- The stress derivative of the temperature along the model's adiabat is −Tad·(a0 + bb·sg)/Cs, which is Kelvin's coefficient with the expansion coefficient at the stress sg. -/
theorem adiabat_slope_eq_kelvin_coefficient (Tr sg sm a0 bb Cs Tad : ℝ) (hTr : 0 < Tr) (hsg : 0 < sg) (hsm : 0 < sm) (ha0 : 0 < a0)
    (hbb : 0 < bb) (hCs : 0 < Cs)
    (eTad : Tad = Tr * exp ((-((a0 + bb * sm) * (sg - sm) + bb * (sg - sm) ^ 2 / 2)) / Cs)) :
    deriv (fun sg ↦ Tr * exp ((-((a0 + bb * sm) * (sg - sm) + bb * (sg - sm) ^ 2 / 2)) / Cs)) sg = (-Tad) * (a0 + bb * sg) / Cs := by
  subst eTad
  have hder : HasDerivAt (fun sg ↦ Tr * exp ((-((a0 + bb * sm) * (sg - sm) + bb * (sg - sm) ^ 2 / 2)) / Cs)) _ sg :=
    (((((hasDerivAt_id' _).sub_const sm).const_mul (a0 + bb * sm)).fun_add (((((hasDerivAt_id' _).sub_const sm).fun_pow 2).const_mul bb).div_const 2)).fun_neg.div_const Cs).exp.const_mul Tr
  rw [hder.deriv]
  ring

/-- On the adiabat, the ratio of the temperature to its value at the mean stress has the derivative −ac/Cs with respect to dl at dl = 0. -/
theorem relative_adiabat_slope_at_mean_stress (bb Cs ac : ℝ) (hbb : 0 < bb) (hCs : 0 < Cs) (hac : 0 < ac) :
    deriv (fun dl ↦ exp ((-(ac * dl + bb * dl ^ 2 / 2)) / Cs)) 0 = (-ac) / Cs := by
  have hder : HasDerivAt (fun dl ↦ exp ((-(ac * dl + bb * dl ^ 2 / 2)) / Cs)) _ 0 :=
    ((((hasDerivAt_id' _).const_mul ac).fun_add ((((hasDerivAt_id' _).fun_pow 2).const_mul bb).div_const 2)).fun_neg.div_const Cs).exp
  rw [hder.deriv]
  norm_num

/-- The stated periodic temperature deviation thS satisfies the linearised heat balance of a strip that exchanges heat with its surroundings under a sinusoidal stress oscillation. -/
theorem periodic_temperature_solves_heat_exchange_equation (Tr Cs ac ss ww tu tt thS : ℝ) (hTr : 0 < Tr) (hCs : 0 < Cs) (hac : 0 < ac)
    (hss : 0 < ss) (hww : 0 < ww) (htu : 0 < tu) (htt : 0 < tt)
    (ethS : thS = (-(Tr * ac * ss / Cs)) * ((ww * tu) ^ 2 * sin (ww * tt) + ww * tu * cos (ww * tt)) / (1 + (ww * tu) ^ 2)) :
    tu * deriv (fun tt ↦ (-(Tr * ac * ss / Cs)) * ((ww * tu) ^ 2 * sin (ww * tt) + ww * tu * cos (ww * tt)) / (1 + (ww * tu) ^ 2)) tt + thS = (-(Tr * ac / Cs)) * tu * deriv (fun tt ↦ ss * sin (ww * tt)) tt := by
  subst ethS
  have hder1 : HasDerivAt (fun tt ↦ (-(Tr * ac * ss / Cs)) * ((ww * tu) ^ 2 * sin (ww * tt) + ww * tu * cos (ww * tt)) / (1 + (ww * tu) ^ 2)) _ tt :=
    (((((hasDerivAt_id' _).const_mul ww).sin.const_mul ((ww * tu) ^ 2)).fun_add (((hasDerivAt_id' _).const_mul ww).cos.const_mul (ww * tu))).const_mul (-(Tr * ac * ss / Cs))).div_const (1 + (ww * tu) ^ 2)
  have hder2 : HasDerivAt (fun tt ↦ ss * sin (ww * tt)) _ tt :=
    ((hasDerivAt_id' _).const_mul ww).sin.const_mul ss
  rw [hder1.deriv, hder2.deriv]
  field_simp
  ring

end ThermoelasticEffectInALoadedElastic
